import Mathlib

/-!
# Dipole-coupling shift of an ordered monolayer

Identical point dipoles stand normal to a surface on an infinite square lattice of spacing a, driven in phase by an infrared field (Gaussian units; images, damping, retardation and non-dipolar interactions omitted). Each molecule has bare frequency w0, dynamic charge qq, reduced mass mm, electronic polarizability A and static vibrational polarizability B = qq²/(mm·w0²). The dipole sum over all other sites is u = Σ 1/r³ ∝ 1/a³. Put X = A·u, Y = B·u, G = Y/(1 + X) and t = 1/X.

The theorems take as given that the infrared-active mode has frequency Ω = w0·√(1 + G), so its shift is Δ = Ω − w0 = w0·(√(1 + G) − 1). The dilute limit is u = 0. The formal dense limit is t = 0, where Ω equals Ω∞ = w0·√(1 + B/A).
-/

open Real

namespace DipoleCouplingShiftOfAnOrdered

/-- When the vibrational polarizability equals A + 1/u, the screened coupling G = B·u/(1 + A·u) equals 1. -/
theorem coupling_eq_one_at_crossover_polarizability (A u : ℝ) (hA : 0 < A) (hu : 0 < u) :
    (A + 1 / u) * u / (1 + A * u) = 1 := by
  field_simp
  ring

/-- The squared mode frequency w0²·(1 + G) is the sum of the squared bare frequency w0² and the dipolar term qq²·u/(mm·(1 + X)). -/
theorem mode_frequency_sq_eq_bare_plus_dipolar (u X qq mm w0 : ℝ) (hu : 0 < u) (hX : 0 < X) (hqq : 0 < qq) (hmm : 0 < mm) (hw0 : 0 < w0) :
    w0 ^ 2 * (1 + qq ^ 2 / (mm * w0 ^ 2) * u / (1 + X)) = w0 ^ 2 + qq ^ 2 * u / (mm * (1 + X)) := by
  field_simp

/-- At fixed Y, the derivative of the coupling G = Y/(1 + X) with respect to the screening parameter X is −Y at X = 0. -/
theorem coupling_slope_at_zero_screening (Y : ℝ) (hY : 0 < Y) :
    deriv (fun X ↦ Y / (1 + X)) 0 = -Y := by
  have hder : HasDerivAt (fun X ↦ Y / (1 + X)) _ 0 :=
    (hasDerivAt_const _ Y).fun_div ((hasDerivAt_id' _).const_add 1) (by positivity)
  rw [hder.deriv]
  ring

/-- At fixed polarizabilities, the derivative of Ω/w0 with respect to the dipole sum u is B/2 at u = 0. -/
theorem frequency_ratio_slope_in_dilute_limit (A B : ℝ) (hA : 0 < A) (hB : 0 < B) (hne : 1 + A * 0 ≠ 0) :
    deriv (fun u ↦ √(1 + B * u / (1 + A * u))) 0 = B / 2 := by
  have hder : HasDerivAt (fun u ↦ √(1 + B * u / (1 + A * u))) _ 0 :=
    ((((hasDerivAt_id' _).const_mul B).fun_div (((hasDerivAt_id' _).const_mul A).const_add 1) (by positivity)).const_add 1).sqrt (by positivity)
  rw [hder.deriv]
  norm_num

/-- The squared frequency ratio (Ω/w0)² = 1 + Y/(1 + X) equals (1 + X + Y)/(1 + X). -/
theorem frequency_ratio_sq_as_single_fraction (X Y : ℝ) (hX : 0 < X) (hY : 0 < Y) :
    1 + Y / (1 + X) = (1 + X + Y) / (1 + X) := by
  field_simp

/-- At fixed polarizabilities, with the coupling written as G = (B/A)/(1 + t), the derivative of Ω/Ω∞ with respect to t = 1/X is −B/(2(A + B)) at t = 0. -/
theorem frequency_slope_in_dense_limit (A B : ℝ) (hA : 0 < A) (hB : 0 < B) :
    deriv (fun t ↦ √((1 + B / A / (1 + t)) / (1 + B / A))) 0 = (-B) / (2 * (A + B)) := by
  have hder : HasDerivAt (fun t ↦ √((1 + B / A / (1 + t)) / (1 + B / A))) _ 0 :=
    ((((hasDerivAt_const _ (B / A)).fun_div ((hasDerivAt_id' _).const_add 1) (by positivity)).const_add 1).div_const (1 + B / A)).sqrt (by positivity)
  rw [hder.deriv]
  grind

/-- For G > 0, the logarithmic derivative of the shift with respect to the coupling, (G/Δ)·dΔ/dG, equals (1 + 1/√(1 + G))/2, that is, (1 + w0/Ω)/2. -/
theorem logarithmic_slope_of_shift_in_coupling (G : ℝ) (hG : 0 < G) (hne : √(1 + G) - 1 ≠ 0) :
    G * deriv (fun G ↦ √(1 + G) - 1) G / (√(1 + G) - 1) = (1 + 1 / √(1 + G)) / 2 := by
  have hder : HasDerivAt (fun G ↦ √(1 + G) - 1) _ G :=
    (((hasDerivAt_id' _).const_add 1).sqrt (by positivity)).sub_const 1
  rw [hder.deriv]
  grind

end DipoleCouplingShiftOfAnOrdered
